import Mathlib

/-!
# Electrostatic force and undamped motion of a parallel-plate actuator

A rigid plate of mass m, held by a linear spring of stiffness k, faces a fixed electrode and starts at rest when a constant voltage is switched on. The field is uniform, and drag is left out. In the theorems, gs is the initial gap, Vs the applied voltage, and eA the product of the gap's permittivity and the facing area. The displacement toward the electrode is x = gs·u, so u is the fractional travel and the capacitance is eA/(gs(1 − u)). With time measured in units of T = √(m·gs³/(eA·Vs²)), the equation of motion is u″ + 4y·u = 1/(2(1 − u)²), where y = k·gs³/(4·eA·Vs²) is the dimensionless spring parameter. The energy balance gives the squared scaled speed u′² = (u/(1 − u))·(1 − 4y·u(1 − u)). The derivatives in both theorems are taken with respect to u.
-/

open Real

namespace ElectrostaticForceAndUndampedMotionOf

/-- For u > 0 and u ≠ 1, the derivative of the field energy eA·Vs²/(2·gs·(1 − u)) with respect to u at constant voltage, divided by gs, equals eA·Vs²/(2(gs − gs·u)²), the electrostatic force on the plate. -/
theorem field_energy_derivative_eq_electrostatic_force (u eA Vs gs : ℝ) (hu : 0 < u) (heA : 0 < eA) (hVs : 0 < Vs) (hgs : 0 < gs)
    (hne : 2 * gs * (1 - u) ≠ 0) (hne1 : 2 * (gs - gs * u) ^ 2 ≠ 0) :
    deriv (fun u ↦ eA * Vs ^ 2 / (2 * gs * (1 - u))) u / gs = eA * Vs ^ 2 / (2 * (gs - gs * u) ^ 2) := by
  have hder : HasDerivAt (fun u ↦ eA * Vs ^ 2 / (2 * gs * (1 - u))) _ u :=
    (hasDerivAt_const _ (eA * Vs ^ 2)).fun_div (((hasDerivAt_id' _).const_sub 1).const_mul (2 * gs)) hne
  rw [hder.deriv]
  field_simp
  ring

/-- For u > 0 and u ≠ 1, half the derivative with respect to u of the undamped plate's squared scaled speed (u/(1 − u))·(1 − 4y·u(1 − u)) equals the scaled electrostatic force 1/(2(1 − u)²) minus the spring term 4y·u. -/
theorem half_derivative_of_squared_speed_eq_net_scaled_force (u y : ℝ) (hu : 0 < u) (hy : 0 < y) (hne : 1 - u ≠ 0) (hne1 : 2 * (1 - u) ^ 2 ≠ 0) :
    deriv (fun u ↦ u / (1 - u) * (1 - 4 * y * u * (1 - u))) u / 2 = 1 / (2 * (1 - u) ^ 2) - 4 * y * u := by
  have hder : HasDerivAt (fun u ↦ u / (1 - u) * (1 - 4 * y * u * (1 - u))) _ u :=
    ((hasDerivAt_id' _).fun_div ((hasDerivAt_id' _).const_sub 1) hne).fun_mul ((((hasDerivAt_id' _).const_mul (4 * y)).fun_mul ((hasDerivAt_id' _).const_sub 1)).const_sub 1)
  rw [hder.deriv]
  field_simp
  ring

end ElectrostaticForceAndUndampedMotionOf
